import Mathlib

/-!
# Two algebraic steps for the in-plane g-factor of a heavy hole in a quantum dot

A hole is confined in a (001) semiconductor layer by a smooth potential even in x and y (along [100] and [010]), in an in-plane magnetic field. In the four-band Luttinger model, light holes lie a large energy Δ > 0, written Dl, above heavy holes. Eliminating them produces (Δ + W)⁻¹, where W is the light-hole block of the Hamiltonian, without Δ, minus the hole energy. The real number w stands in for the operator W.

The Zeeman term is 2μ_B Σᵢ Bᵢ(κJᵢ + qJᵢ³), with J the spin-3/2 operator; qq is q. To first order in 1/Δ, the Zeeman parts of the lowest heavy-hole doublet's g-factors are g_x = 3q + δg and g_y = −3q + δg, taken as given here. The correction δg, written dd, comes from coupling to light holes. The vector-potential contribution is excluded.
-/

open Real

namespace TwoAlgebraicStepsForTheIn

/-- For positive numbers Δ and w, the inverse energy denominator 1/(Δ + w) equals the leading term 1/Δ minus the remainder w/(Δ(Δ + w)). -/
theorem energy_denominator_eq_leading_term_sub_remainder (Dl w : ℝ) (hDl : 0 < Dl) (hw : 0 < w) :
    1 / (Dl + w) = 1 / Dl - w / (Dl * (Dl + w)) := by
  field_simp
  ring

/-- The squares of the Zeeman parts g_x = 3q + δg and g_y = −3q + δg of the in-plane g-factors satisfy g_x² − g_y² = 12 q δg. -/
theorem zeeman_gx_sq_sub_gy_sq_eq_twelve_q_delta_g (qq dd : ℝ) :
    (3 * qq + dd) ^ 2 - ((-3) * qq + dd) ^ 2 = 12 * qq * dd := by
  ring

end TwoAlgebraicStepsForTheIn
